import Mathlib

/-!
# Interface charge and fields in a leaky two-layer dielectric under square-wave voltage

Two planar ohmic dielectric layers lie in series between ideal electrodes at voltage Vs, with constant permittivities e1, e2, conductivities s1, s2 and thicknesses d1, d2. Their interface holds free charge q per area; E1q, E2q are their fields, positive from layer 1 toward layer 2. Define als = e1·d2 + e2·d1 and bes = s1·d2 + s2·d1.

Layer 1's capacitive field (q = 0) is Ecs = e2·Vs/als, its resistive field (equal currents) Ers = s2·Vs/bes; Dsym and Ds both denote Ecs − Ers. The relaxation time is us = als/bes. The charge subtracts w = d2·q/als from layer 1's field.

Under a square wave ±Vs of period Ps, w stays continuous at the instantaneous edges; w0, wt, wP are its values at a rising edge, time t later in the positive half-cycle, and one period later. Finally, xs = exp(−Ps/(2·us)).
-/

open Real

namespace InterfaceChargeAndFieldsInA

/-- The net current density into the interface, s1·E1q − s2·E2q, equals ((s1·e2 − s2·e1)·Vs − bes·q)/als. -/
theorem net_current_into_interface (e1 e2 s1 s2 d1 d2 Vs q als E1q E2q bes : ℝ) (he1 : 0 < e1) (he2 : 0 < e2) (hs1 : 0 < s1)
    (hs2 : 0 < s2) (hd1 : 0 < d1) (hd2 : 0 < d2) (hVs : 0 < Vs)
    (eals : als = e1 * d2 + e2 * d1) (eE1q : E1q = (e2 * Vs - d2 * q) / als)
    (eE2q : E2q = (e1 * Vs + d1 * q) / als) (ebes : bes = s1 * d2 + s2 * d1) :
    s1 * E1q - s2 * E2q = ((s1 * e2 - s2 * e1) * Vs - bes * q) / als := by
  subst ebes eE2q eE1q eals
  ring

/-- The relaxation time of the interface charge, taken as −1 divided by the derivative of the net current density with respect to q, equals als/bes. -/
theorem charge_relaxation_time (e1 e2 s1 s2 d1 d2 Vs q als bes : ℝ) (he1 : 0 < e1) (he2 : 0 < e2) (hs1 : 0 < s1)
    (hs2 : 0 < s2) (hd1 : 0 < d1) (hd2 : 0 < d2) (hVs : 0 < Vs)
    (hne : deriv (fun q ↦ s1 * ((e2 * Vs - d2 * q) / (e1 * d2 + e2 * d1)) - s2 * ((e1 * Vs + d1 * q) / (e1 * d2 + e2 * d1))) q ≠ 0)
    (eals : als = e1 * d2 + e2 * d1) (ebes : bes = s1 * d2 + s2 * d1) :
    (-1) / deriv (fun q ↦ s1 * ((e2 * Vs - d2 * q) / (e1 * d2 + e2 * d1)) - s2 * ((e1 * Vs + d1 * q) / (e1 * d2 + e2 * d1))) q = als / bes := by
  subst ebes eals
  have hder : HasDerivAt (fun q ↦ s1 * ((e2 * Vs - d2 * q) / (e1 * d2 + e2 * d1)) - s2 * ((e1 * Vs + d1 * q) / (e1 * d2 + e2 * d1))) _ q :=
    (((((hasDerivAt_id' _).const_mul d2).const_sub (e2 * Vs)).div_const (e1 * d2 + e2 * d1)).const_mul s1).fun_sub (((((hasDerivAt_id' _).const_mul d1).const_add (e1 * Vs)).div_const (e1 * d2 + e2 * d1)).const_mul s2)
  rw [hder.deriv]
  grind

/-- The relaxation time als/bes is the mean of the layer times e1/s1 and e2/s2, with weights s1·d2/bes and s2·d1/bes. -/
theorem relaxation_time_is_weighted_mean_of_layer_times (e1 e2 s1 s2 d1 d2 als bes : ℝ) (he1 : 0 < e1) (he2 : 0 < e2) (hs1 : 0 < s1)
    (hs2 : 0 < s2) (hd1 : 0 < d1) (hd2 : 0 < d2) (eals : als = e1 * d2 + e2 * d1)
    (ebes : bes = s1 * d2 + s2 * d1) :
    (s1 * d2 * (e1 / s1) + s2 * d1 * (e2 / s2)) / bes = als / bes := by
  subst ebes eals
  field_simp

/-- In layer 1, the capacitive field minus the resistive field equals Vs·d2·(s1·e2 − s2·e1)/(als·bes). -/
theorem capacitive_minus_resistive_field (e1 e2 s1 s2 d1 d2 Vs als bes Dsym : ℝ) (he1 : 0 < e1) (he2 : 0 < e2) (hs1 : 0 < s1)
    (hs2 : 0 < s2) (hd1 : 0 < d1) (hd2 : 0 < d2) (hVs : 0 < Vs)
    (eals : als = e1 * d2 + e2 * d1) (ebes : bes = s1 * d2 + s2 * d1)
    (eDsym : Dsym = e2 * Vs / als - s2 * Vs / bes) :
    Dsym = Vs * d2 * (s1 * e2 - s2 * e1) / (als * bes) := by
  subst eDsym ebes eals
  field_simp
  ring

/-- In layer 1, the capacitive field minus the resistive field equals Vs·d2·s1·s2/(als·bes) times the difference of the layer relaxation times, e2/s2 − e1/s1. -/
theorem capacitive_minus_resistive_field_via_layer_times (e1 e2 s1 s2 d1 d2 Vs als bes Dsym : ℝ) (he1 : 0 < e1) (he2 : 0 < e2) (hs1 : 0 < s1)
    (hs2 : 0 < s2) (hd1 : 0 < d1) (hd2 : 0 < d2) (hVs : 0 < Vs)
    (eals : als = e1 * d2 + e2 * d1) (ebes : bes = s1 * d2 + s2 * d1)
    (eDsym : Dsym = e2 * Vs / als - s2 * Vs / bes) :
    Dsym = Vs * d2 * s1 * s2 * (e2 / s2 - e1 / s1) / (als * bes) := by
  subst eDsym ebes eals
  field_simp
  ring

/-- At voltage Vs, the relaxation time als/bes times the rate of change of w, written as d2/als times the net current density into the interface, plus w itself equals Dsym. -/
theorem relaxation_identity_for_subtracted_field (e1 e2 s1 s2 d1 d2 Vs q als bes Dsym E1q E2q : ℝ) (he1 : 0 < e1) (he2 : 0 < e2)
    (hs1 : 0 < s1) (hs2 : 0 < s2) (hd1 : 0 < d1) (hd2 : 0 < d2) (hVs : 0 < Vs)
    (eals : als = e1 * d2 + e2 * d1) (ebes : bes = s1 * d2 + s2 * d1)
    (eDsym : Dsym = e2 * Vs / als - s2 * Vs / bes) (eE1q : E1q = (e2 * Vs - d2 * q) / als)
    (eE2q : E2q = (e1 * Vs + d1 * q) / als) :
    als / bes * (d2 / als) * (s1 * E1q - s2 * E2q) + d2 * q / als = Dsym := by
  subst eE2q eE1q eDsym ebes eals
  field_simp
  ring

/-- The function w(t) = Ds + (w0 − Ds)·exp(−t/us) satisfies us·dw/dt + w = Ds, the relaxation equation of the positive half-cycle. -/
theorem exponential_solves_relaxation_equation (t us Ecs Ers w0 Ds wt : ℝ) (ht : 0 < t) (hus : 0 < us) (hEcs : 0 < Ecs) (hErs : 0 < Ers)
    (eDs : Ds = Ecs - Ers) (ewt : wt = Ds + (w0 - Ds) * exp ((-t) / us)) :
    us * deriv (fun t ↦ Ecs - Ers + (w0 - (Ecs - Ers)) * exp ((-t) / us)) t + wt = Ds := by
  subst ewt eDs
  have hder : HasDerivAt (fun t ↦ Ecs - Ers + (w0 - (Ecs - Ers)) * exp ((-t) / us)) _ t :=
    (((hasDerivAt_id' _).fun_neg.div_const us).exp.const_mul (w0 - (Ecs - Ers))).const_add (Ecs - Ers)
  rw [hder.deriv]
  field_simp
  ring

/-- If w starts at w0 and relaxes exponentially toward Ds for half a period and then toward −Ds for half a period, it ends at xs²·w0 − Ds·(1 − xs)². -/
theorem subtracted_field_after_one_period (us Ps Ecs Ers w0 Ds xs wP : ℝ) (hus : 0 < us) (hPs : 0 < Ps) (hEcs : 0 < Ecs)
    (hErs : 0 < Ers) (eDs : Ds = Ecs - Ers) (exs : xs = exp ((-Ps) / (2 * us)))
    (ewP : wP = (-Ds) + (Ecs - Ers + (w0 - (Ecs - Ers)) * exp ((-(Ps / 2)) / us) + Ds) * xs) :
    wP = xs ^ 2 * w0 - Ds * (1 - xs) ^ 2 := by
  subst ewP exs eDs
  ring

/-- In layer 2, the capacitive field e1·Vs/als minus the resistive field s1·Vs/bes equals −d1/d2 times the corresponding difference Dsym in layer 1. -/
theorem capacitive_minus_resistive_field_in_layer_two (e1 e2 s1 s2 d1 d2 Vs als bes Dsym : ℝ) (he1 : 0 < e1) (he2 : 0 < e2) (hs1 : 0 < s1)
    (hs2 : 0 < s2) (hd1 : 0 < d1) (hd2 : 0 < d2) (hVs : 0 < Vs)
    (eals : als = e1 * d2 + e2 * d1) (ebes : bes = s1 * d2 + s2 * d1)
    (eDsym : Dsym = e2 * Vs / als - s2 * Vs / bes) :
    e1 * Vs / als - s1 * Vs / bes = (-d1) * Dsym / d2 := by
  subst eDsym ebes eals
  field_simp
  ring

/-- For an initially uncharged stack, the field in layer 1 directly after the first voltage reversal, written as its preceding value Ers + Ds·xs plus the jump −2·Ecs, equals −(Ecs + Ds·(1 − xs)). -/
theorem field_after_first_reversal (us Ps Ecs Ers Ds xs : ℝ) (hus : 0 < us) (hPs : 0 < Ps) (hEcs : 0 < Ecs) (hErs : 0 < Ers)
    (eDs : Ds = Ecs - Ers) (exs : xs = exp ((-Ps) / (2 * us))) :
    Ers + Ds * xs - 2 * Ecs = -(Ecs + Ds * (1 - xs)) := by
  subst exs eDs
  ring

end InterfaceChargeAndFieldsInA
